# Matrices with 0 ≤ γ ≤ 1 and trace N are the mixtures of trace-N projectors

A reduced density matrix functional calculation in a finite spin-orbital basis can minimise the energy over natural orbitals and occupation numbers, keeping each occupation between 0 and 1 and their sum equal to $N$. No many-body state is built along the way, which leaves open whether every matrix $\gamma$ the search may visit belongs to some ensemble of $N$ fermions. An orthogonal projector of trace $N$ is the one-body density matrix of a Slater determinant, so it is enough to write $\gamma$ as a mixture of such projectors.

**Claim.** A complex $L\times L$ matrix $\gamma$ satisfies $\gamma\ge 0$, $1-\gamma\ge 0$ and $\operatorname{tr}\gamma=N$ if and only if it is a finite convex combination of orthogonal projectors of trace $N$. These projectors are exactly the extreme points of the set of such $\gamma$.

## Moving charge until every orbital is full or empty

Diagonalise $\gamma=U\,\mathrm{diag}(f)\,U^\dagger$ with $U$ unitary. Positivity of $\gamma$ gives $f_k\ge 0$. Since $U^\dagger(1-\gamma)U=\mathrm{diag}(1-f)$ is also positive, $f_k\le 1$. The trace gives $\sum_k f_k=N$.

Suppose orbital $i$ is fractional, $0<f_i<1$. If all the others were 0 or 1, with $c$ of them full, then $f_i=N-c$ would be an integer, which is impossible. So a second orbital $j\neq i$ is fractional. Let $e_k$ be the pattern with occupation 1 in orbital $k$ and 0 elsewhere, and set
$$t=\min(1-f_i,\,f_j),\qquad u=\min(1-f_j,\,f_i),$$
$$f^{+}=f+t(e_i-e_j),\qquad f^{-}=f+u(e_j-e_i).$$
Both $t$ and $u$ are positive. Both new patterns stay in $[0,1]$, keep the sum $N$ and have fewer fractional orbitals, because each transfer fills one orbital or empties the other. Moreover
$$f=\frac{u}{t+u}\,f^{+}+\frac{t}{t+u}\,f^{-},$$
since the shifts cancel. Repeating the step on $f^+$ and $f^-$ ends with patterns that fill a set $s$ of $N$ orbitals.

For such a pattern, with $D_s$ its diagonal matrix, $P_s=UD_sU^\dagger$ is Hermitian, has trace $N$ and obeys $P_s^2=UD_s^2U^\dagger=P_s$. The map $f\mapsto U\,\mathrm{diag}(f)\,U^\dagger$ is linear, so $\gamma$ is a mixture of the $P_s$ with the same weights.

Conversely, a projector obeys $P=P^\dagger P\ge 0$ and $1-P=(1-P)^\dagger(1-P)\ge 0$. Mixing preserves both inequalities and the trace.

## Projectors as extreme points

Let $P=aX+bY$ with $a,b>0$, $a+b=1$, and $X,Y$ in the admissible set. For any column $w$ of $1-P$ we have $Pw=0$, hence
$$0=a\,w^\dagger Xw+b\,w^\dagger Yw.$$
Both terms are non-negative, so $w^\dagger Xw=0$, and positivity of $X$ gives $Xw=0$. Thus $X(1-P)=0$. The same argument for $1-P=a(1-X)+b(1-Y)$, applied to the columns of $P$, gives $(1-X)P=0$. Together, $X=XP=P$, and likewise $Y=P$. In the other direction, an extreme point is a mixture of projectors and must therefore be one of them.

The smallest case with fractional occupations is $L=2$, $N=1$. There $\gamma=\tfrac12(1+\mathbf r\cdot\boldsymbol\sigma)$, with $\boldsymbol\sigma$ the Pauli matrices and $\mathbf r$ a real vector of length at most 1. The admissible set is a ball, and the projectors form its surface.

## Density matrices and occupations in Lean

The opened `ComplexOrder` makes $0\le z$ mean that the complex number $z$ is real and non-negative.

```lean
import Mathlib

open Matrix
open scoped ComplexOrder

namespace ColemanRepresentability

noncomputable section
```

The finite type `ι` labels the spin orbitals; its size $L$ is arbitrary. `PosSemidef` includes Hermiticity.

```lean
/-- The one-body density matrices `γ` with `γ` and `1 - γ` positive semidefinite and trace `N`. -/
def ensemble (ι : Type*) [Fintype ι] [DecidableEq ι] (N : ℕ) : Set (Matrix ι ι ℂ) :=
  {γ | γ.PosSemidef ∧ (1 - γ).PosSemidef ∧ γ.trace = N}
```

Idempotent and Hermitian together mean an orthogonal projector, and its trace is its rank.

```lean
/-- The orthogonal projectors of trace `N`. -/
def projectors (ι : Type*) [Fintype ι] (N : ℕ) : Set (Matrix ι ι ℂ) :=
  {P | P.IsHermitian ∧ P * P = P ∧ P.trace = N}
```

Occupations are real functions on `ι`. The pattern `occ s` fills the orbitals in `s`.

```lean
variable {ι : Type*} [Fintype ι] [DecidableEq ι]

/-- Occupation numbers that are 1 on the orbitals in `s` and 0 on all others. -/
def occ (s : Finset ι) : ι → ℝ := fun k => if k ∈ s then 1 else 0

/-- The orbitals whose occupation is neither 0 nor 1. -/
def fractional (f : ι → ℝ) : Finset ι := Finset.univ.filter (fun k => f k ≠ 0 ∧ f k ≠ 1)
```

In `transfer f i j t`, charge moves from `j` to `i`.

```lean
/-- The occupations after an amount `t` of charge has moved from orbital `j` to orbital `i`. -/
def transfer (f : ι → ℝ) (i j : ι) (t : ℝ) : ι → ℝ :=
  fun k => f k + t * ((if k = i then 1 else 0) - (if k = j then 1 else 0))
```

## The mixture of occupation patterns

The next lemma chooses $t$ as above; the case split on `le_total` evaluates the minimum. The orbital that becomes full or empty leaves the fractional set, which makes the inclusion strict.

```lean
/-- For occupations in [0,1], some positive charge can be moved between two distinct fractionally
occupied orbitals so that the bounds and the total are kept and fewer orbitals are fractional. -/
theorem exists_transfer {f : ι → ℝ} (hf : ∀ k, 0 ≤ f k ∧ f k ≤ 1) {i j : ι} (hij : i ≠ j)
    (hi : i ∈ fractional f) (hj : j ∈ fractional f) :
    ∃ t : ℝ, 0 < t ∧ (∀ k, 0 ≤ transfer f i j t k ∧ transfer f i j t k ≤ 1) ∧
      ∑ k, transfer f i j t k = ∑ k, f k ∧
      (fractional (transfer f i j t)).card < (fractional f).card := by
  have hi' := (Finset.mem_filter.1 hi).2
  have hj' := (Finset.mem_filter.1 hj).2
  have hi1 : f i < 1 := lt_of_le_of_ne (hf i).2 hi'.2
  have hj0 : 0 < f j := lt_of_le_of_ne (hf j).1 (Ne.symm hj'.1)
  have gi : ∀ t, transfer f i j t i = f i + t := fun t => by simp [transfer, hij]
  have gj : ∀ t, transfer f i j t j = f j - t := fun t => by
    simp [transfer, hij.symm, sub_eq_add_neg]
  have gk : ∀ t k, k ≠ i → k ≠ j → transfer f i j t k = f k := fun t k h1 h2 => by
    simp [transfer, h1, h2]
  -- move charge until orbital i is full or orbital j is empty
  obtain ⟨t, ht, hti, htj, hor⟩ : ∃ t : ℝ, 0 < t ∧ t ≤ 1 - f i ∧ t ≤ f j ∧
      (t = 1 - f i ∨ t = f j) := by
    rcases le_total (1 - f i) (f j) with h | h
    · exact ⟨1 - f i, by linarith, le_rfl, h, Or.inl rfl⟩
    · exact ⟨f j, hj0, h, le_rfl, Or.inr rfl⟩
  refine ⟨t, ht, fun k => ?_, ?_, ?_⟩
  · by_cases h1 : k = i
    · rw [h1, gi]
      constructor <;> linarith [(hf i).1]
    · by_cases h2 : k = j
      · rw [h2, gj]
        constructor <;> linarith [(hf j).2]
      · rw [gk t k h1 h2]
        exact hf k
  · unfold transfer
    rw [Finset.sum_add_distrib, ← Finset.mul_sum, Finset.sum_sub_distrib]
    simp
  · have hsub : fractional (transfer f i j t) ⊆ fractional f := by
      intro k hk
      by_cases h1 : k = i
      · rw [h1]; exact hi
      · by_cases h2 : k = j
        · rw [h2]; exact hj
        · have h := (Finset.mem_filter.1 hk).2
          rw [gk t k h1 h2] at h
          exact Finset.mem_filter.2 ⟨Finset.mem_univ k, h⟩
    apply Finset.card_lt_card
    rw [Finset.ssubset_iff_of_subset hsub]
    rcases hor with h | h
    · exact ⟨i, hi, fun hm => (Finset.mem_filter.1 hm).2.2 (by rw [gi]; linarith)⟩
    · exact ⟨j, hj, fun hm => (Finset.mem_filter.1 hm).2.1 (by rw [gj]; linarith)⟩
```

Strong induction on the number of fractional orbitals then repeats the step. The integer argument supplies `j`, the two calls to `exists_transfer` give $f^+$ and $f^-$, and `linear_combination` checks the weighted sum.

```lean
/-- Occupation numbers in [0,1] with integer total `N` are a mixture of patterns in which
`N` orbitals are full and the others empty. -/
theorem occupations_mem_convexHull {N : ℕ} (f : ι → ℝ) (hf : ∀ k, 0 ≤ f k ∧ f k ≤ 1)
    (hN : ∑ k, f k = N) :
    f ∈ convexHull ℝ {g : ι → ℝ | ∃ s : Finset ι, s.card = N ∧ g = occ s} := by
  -- induction on the number of fractional occupations
  induction hm : (fractional f).card using Nat.strong_induction_on generalizing f with
  | _ m ih =>
  by_cases hne : ∃ i, i ∈ fractional f
  · obtain ⟨i, hi⟩ := hne
    have hi' := (Finset.mem_filter.1 hi).2
    -- an integer total forces a second fractional orbital
    obtain ⟨j, hji, hj⟩ : ∃ j, j ≠ i ∧ j ∈ fractional f := by
      by_contra h
      have key : ∀ k ∈ Finset.univ.erase i, f k = if f k = 1 then (1 : ℝ) else 0 := by
        intro k hk
        by_cases h1 : f k = 1
        · simp [h1]
        · by_cases h0 : f k = 0
          · simp [h0]
          · exact absurd ⟨k, Finset.ne_of_mem_erase hk,
              Finset.mem_filter.2 ⟨Finset.mem_univ k, h0, h1⟩⟩ h
      have hs := Finset.add_sum_erase Finset.univ f (Finset.mem_univ i)
      rw [Finset.sum_congr rfl key, Finset.sum_boole, hN] at hs
      obtain ⟨c, hc⟩ : ∃ c : ℕ, f i + (c : ℝ) = N := ⟨_, hs⟩
      have h0 : 0 < f i := lt_of_le_of_ne (hf i).1 (Ne.symm hi'.1)
      have h1 : f i < 1 := lt_of_le_of_ne (hf i).2 hi'.2
      have a1 : c < N := by exact_mod_cast (by linarith : (c : ℝ) < N)
      have a2 : N < c + 1 := by exact_mod_cast (by linarith : (N : ℝ) < c + 1)
      omega
    obtain ⟨t, ht, t1, t2, t3⟩ := exists_transfer hf hji.symm hi hj
    obtain ⟨u, hu, u1, u2, u3⟩ := exists_transfer hf hji hj hi
    have A := ih (fractional (transfer f i j t)).card (by omega) _ t1 (t2.trans hN) rfl
    have B := ih (fractional (transfer f j i u)).card (by omega) _ u1 (u2.trans hN) rfl
    have e : u / (t + u) + t / (t + u) = 1 := by
      rw [← add_div, add_comm u t]
      exact div_self (by positivity)
    have hc := convex_convexHull ℝ _ A B (by positivity) (by positivity) e
    convert hc using 1
    funext k
    simp only [Pi.add_apply, Pi.smul_apply, smul_eq_mul, transfer]
    linear_combination (-(f k)) * e
  · have key : ∀ k, f k = 0 ∨ f k = 1 := by
      intro k
      by_contra h
      rw [not_or] at h
      exact hne ⟨k, Finset.mem_filter.2 ⟨Finset.mem_univ k, h⟩⟩
    have hs : ∑ k, f k = ((Finset.univ.filter (fun k => f k = 1)).card : ℝ) := by
      rw [← Finset.sum_boole]
      exact Finset.sum_congr rfl fun k _ => by rcases key k with h | h <;> simp [h]
    refine subset_convexHull ℝ _ ⟨Finset.univ.filter (fun k => f k = 1), ?_, ?_⟩
    · exact_mod_cast hs.symm.trans hN
    · funext k
      rcases key k with h | h <;> simp [occ, h]
```

## From natural orbitals back to matrices

The spectral theorem provides `U` and `f`. The upper bound comes from the diagonal of $U^\dagger(1-\gamma)U$.

```lean
/-- Every `γ` in the ensemble set is diagonal in an orthonormal basis of natural orbitals, with
occupations in [0,1] that sum to `N`. -/
theorem natural_orbitals {N : ℕ} {γ : Matrix ι ι ℂ} (hγ : γ ∈ ensemble ι N) :
    ∃ (U : Matrix ι ι ℂ) (f : ι → ℝ), Uᴴ * U = 1 ∧ (∀ k, 0 ≤ f k ∧ f k ≤ 1) ∧
      ∑ k, f k = N ∧ γ = U * diagonal (fun k => (f k : ℂ)) * Uᴴ := by
  obtain ⟨h0, h1, hN⟩ := hγ
  have hA : γ.IsHermitian := h0.1
  obtain ⟨U, f, hU, hf, hs⟩ : ∃ (U : Matrix ι ι ℂ) (f : ι → ℝ), Uᴴ * U = 1 ∧
      (∀ k, 0 ≤ f k) ∧ γ = U * diagonal (fun k => (f k : ℂ)) * Uᴴ := by
    refine ⟨hA.eigenvectorUnitary, hA.eigenvalues,
      mem_unitaryGroup_iff'.1 hA.eigenvectorUnitary.2, h0.eigenvalues_nonneg, ?_⟩
    have h := hA.spectral_theorem
    rw [Unitary.conjStarAlgAut_apply] at h
    exact h
  refine ⟨U, f, hU, fun k => ⟨hf k, ?_⟩, ?_, hs⟩
  · -- the holes 1 - γ have occupations 1 - f
    have h := h1.conjTranspose_mul_mul_same U
    have e : Uᴴ * (1 - γ) * U = 1 - diagonal (fun k => (f k : ℂ)) := by
      calc Uᴴ * (1 - γ) * U
          = Uᴴ * U - (Uᴴ * U) * diagonal (fun k => (f k : ℂ)) * (Uᴴ * U) := by
            rw [hs]; noncomm_ring
        _ = _ := by rw [hU, one_mul, mul_one]
    rw [e] at h
    have hk : (0 : ℂ) ≤ 1 - (f k : ℂ) := by simpa using h.diag_nonneg (i := k)
    have hr : (0 : ℝ) ≤ 1 - f k := by exact_mod_cast hk
    linarith
  · rw [hs, trace_mul_cycle, hU, one_mul, trace_diagonal] at hN
    exact_mod_cast hN

/-- Filling `N` orbitals of an orthonormal basis gives an orthogonal projector of trace `N`. -/
theorem filled_orbitals_mem {N : ℕ} {U : Matrix ι ι ℂ} (hU : Uᴴ * U = 1) {s : Finset ι}
    (hs : s.card = N) : U * diagonal (fun k => (occ s k : ℂ)) * Uᴴ ∈ projectors ι N := by
  have hD : (diagonal (fun k => (occ s k : ℂ)))ᴴ = diagonal (fun k => (occ s k : ℂ)) := by
    rw [diagonal_conjTranspose]
    congr 1
    funext k
    simp
  have hDD : diagonal (fun k => (occ s k : ℂ)) * diagonal (fun k => (occ s k : ℂ))
      = diagonal (fun k => (occ s k : ℂ)) := by
    rw [diagonal_mul_diagonal]
    congr 1
    funext k
    by_cases h : k ∈ s <;> simp [occ, h]
  refine ⟨?_, ?_, ?_⟩
  · change (U * diagonal (fun k => (occ s k : ℂ)) * Uᴴ)ᴴ = _
    rw [conjTranspose_mul, conjTranspose_mul, conjTranspose_conjTranspose, hD, mul_assoc]
  · generalize diagonal (fun k => (occ s k : ℂ)) = D at hDD
    calc U * D * Uᴴ * (U * D * Uᴴ) = U * D * (Uᴴ * U) * D * Uᴴ := by noncomm_ring
      _ = U * (D * D) * Uᴴ := by rw [hU]; noncomm_ring
      _ = U * D * Uᴴ := by rw [hDD]
  · have hc : ∑ k, occ s k = (s.card : ℝ) := by simp [occ]
    rw [trace_mul_cycle, hU, one_mul, trace_diagonal, ← Complex.ofReal_sum, hc, hs]
    simp
```

For the forward inclusion, the patterns whose rotated matrix lies in the hull of the projectors form a convex set containing `occ s` for every set `s` of $N$ orbitals, so `convexHull_min` covers all their mixtures. The reverse inclusion is the converse derived above.

```lean
/-- The ensemble set is the convex hull of the orthogonal projectors of trace `N`. -/
theorem ensemble_eq_convexHull (N : ℕ) :
    ensemble ι N = convexHull ℝ (projectors ι N) := by
  apply Set.Subset.antisymm
  · intro γ hγ
    obtain ⟨U, f, hU, hf, hN, hs⟩ := natural_orbitals hγ
    -- rotate the mixture of occupation patterns back to the original basis
    have hsub : convexHull ℝ {g : ι → ℝ | ∃ s : Finset ι, s.card = N ∧ g = occ s} ⊆
        {g | U * diagonal (fun k => (g k : ℂ)) * Uᴴ ∈ convexHull ℝ (projectors ι N)} := by
      apply convexHull_min
      · rintro _ ⟨s, hs, rfl⟩
        exact subset_convexHull ℝ _ (filled_orbitals_mem hU hs)
      · intro x hx y hy a b ha hb hab
        have h := convex_convexHull ℝ (projectors ι N) hx hy ha hb hab
        have hd : diagonal (fun k => (((a • x + b • y) k : ℝ) : ℂ)) =
            a • diagonal (fun k => (x k : ℂ)) + b • diagonal (fun k => (y k : ℂ)) := by
          ext i j
          by_cases hij : i = j
          · subst hij; simp
          · simp [hij]
        rw [Set.mem_ofPred_eq, hd, Matrix.mul_add, Matrix.add_mul, Matrix.mul_smul,
          Matrix.mul_smul, Matrix.smul_mul, Matrix.smul_mul]
        exact h
    rw [hs]
    exact hsub (occupations_mem_convexHull f hf hN)
  · apply convexHull_min
    · rintro P ⟨hH, hP, hN⟩
      have h1 := posSemidef_conjTranspose_mul_self P
      have h2 := posSemidef_conjTranspose_mul_self (1 - P)
      rw [hH.eq, hP] at h1
      have e : (1 - P) * (1 - P) = 1 - P := by
        calc (1 - P) * (1 - P) = 1 - P - P + P * P := by noncomm_ring
          _ = 1 - P := by rw [hP]; abel
      rw [conjTranspose_sub, conjTranspose_one, hH.eq, e] at h2
      exact ⟨h1, h2, hN⟩
    · rintro X ⟨x0, x1, xN⟩ Y ⟨y0, y1, yN⟩ a b ha hb hab
      have hr : ∀ (c : ℝ) (Z : Matrix ι ι ℂ), c • Z = (c : ℂ) • Z := fun c Z => by
        ext i j; simp
      have ha' : (0 : ℂ) ≤ (a : ℂ) := by exact_mod_cast ha
      have hb' : (0 : ℂ) ≤ (b : ℂ) := by exact_mod_cast hb
      have hab' : (a : ℂ) + b = 1 := by exact_mod_cast hab
      rw [hr, hr]
      refine ⟨(x0.smul ha').add (y0.smul hb'), ?_, ?_⟩
      · have e : 1 - ((a : ℂ) • X + (b : ℂ) • Y) = (a : ℂ) • (1 - X) + (b : ℂ) • (1 - Y) := by
          rw [← sub_eq_iff_eq_add'.2 hab'.symm]
          module
        rw [e]
        exact (x1.smul ha').add (y1.smul hb')
      · rw [trace_add, trace_smul, trace_smul, xN, yN, smul_eq_mul, smul_eq_mul, ← add_mul,
          hab', one_mul]
```

Written out, membership of the hull means a finite index type `κ`, non-negative weights `w` with sum 1, and projectors `P a`.

```lean
/-- The matrices `γ` and `1 - γ` are positive semidefinite and `γ` has trace `N` if and only if `γ`
is a finite convex combination of orthogonal projectors of trace `N`. -/
theorem coleman_representability (N : ℕ) (γ : Matrix ι ι ℂ) :
    (γ.PosSemidef ∧ (1 - γ).PosSemidef ∧ γ.trace = N) ↔
      ∃ (κ : Type) (_ : Fintype κ) (w : κ → ℝ) (P : κ → Matrix ι ι ℂ),
        (∀ a, 0 ≤ w a) ∧ ∑ a, w a = 1 ∧ (∀ a, P a ∈ projectors ι N) ∧ ∑ a, w a • P a = γ := by
  change γ ∈ ensemble ι N ↔ _
  rw [ensemble_eq_convexHull]
  exact mem_convexHull_iff_exists_fintype
```

Coleman's theorem, from which the Lean theorem takes its name, speaks of $N$-fermion states, whereas this statement concerns matrices only: the link between projectors and determinants, and the bounds $0\le\gamma\le1$ for correlated states, are standard physics brought in from outside. For $0<N<L$, representability by a single pure state is a stricter demand.

## Extremality in Lean

The lemma tests the mixture on column `j` of `Q`, as was done with $w$.

```lean
omit [DecidableEq ι] in
/-- If a mixture of two positive semidefinite matrices with positive weights annihilates `Q`,
then so does the first of them. -/
theorem mul_eq_zero_of_mixture {X Y Q : Matrix ι ι ℂ} (hX : X.PosSemidef) (hY : Y.PosSemidef)
    {a b : ℝ} (ha : 0 < a) (hb : 0 < b) (h : (a • X + b • Y) * Q = 0) : X * Q = 0 := by
  ext i j
  -- test the mixture on column j of Q
  obtain ⟨w, hw⟩ : ∃ w : ι → ℂ, w = fun k => Q k j := ⟨_, rfl⟩
  have hz : (a • X + b • Y) *ᵥ w = 0 := by
    rw [hw]
    funext k
    exact congrFun (congrFun h k) j
  have hs : (a : ℂ) * (star w ⬝ᵥ X *ᵥ w) + (b : ℂ) * (star w ⬝ᵥ Y *ᵥ w) = 0 := by
    have h' := congrArg (fun v => star w ⬝ᵥ v) hz
    simpa [add_mulVec, smul_mulVec, dotProduct_add, dotProduct_smul] using h'
  have h1 : 0 ≤ (a : ℂ) * (star w ⬝ᵥ X *ᵥ w) :=
    mul_nonneg (by exact_mod_cast ha.le) (hX.dotProduct_mulVec_nonneg w)
  have h2 : 0 ≤ (b : ℂ) * (star w ⬝ᵥ Y *ᵥ w) :=
    mul_nonneg (by exact_mod_cast hb.le) (hY.dotProduct_mulVec_nonneg w)
  have h3 := (mul_eq_zero.1 ((add_eq_zero_iff_of_nonneg h1 h2).1 hs).1).resolve_left
    (by exact_mod_cast ha.ne')
  have h4 := (hX.dotProduct_mulVec_zero_iff w).1 h3
  rw [hw] at h4
  exact congrFun h4 i
```

It is used twice, with `Q` equal to $1-P$ and then to $P$. Mathlib's `mem_extremePoints_iff_left` requires only $X=P$.

```lean
/-- The extreme points of the ensemble set are exactly the orthogonal projectors of
trace `N`. -/
theorem extremePoints_ensemble (N : ℕ) :
    (ensemble ι N).extremePoints ℝ = projectors ι N := by
  apply Set.Subset.antisymm
  · rw [ensemble_eq_convexHull]
    exact extremePoints_convexHull_subset
  · intro P hP
    rw [mem_extremePoints_iff_left]
    refine ⟨by rw [ensemble_eq_convexHull]; exact subset_convexHull ℝ _ hP, ?_⟩
    rintro X hX Y hY ⟨a, b, ha, hb, hab, h⟩
    -- X vanishes on the empty orbitals of P and is 1 on the filled ones
    have h1 : X * (1 - P) = 0 := mul_eq_zero_of_mixture hX.1 hY.1 ha hb (by
      rw [h, mul_sub, mul_one, hP.2.1, sub_self])
    have e : a • (1 - X) + b • (1 - Y) = 1 - P := by
      rw [← h, ← sub_eq_iff_eq_add'.2 hab.symm]
      module
    have h2 : (1 - X) * P = 0 := mul_eq_zero_of_mixture hX.2.1 hY.2.1 ha hb (by
      rw [e, sub_mul, one_mul, hP.2.1, sub_self])
    rw [mul_sub, mul_one] at h1
    rw [sub_mul, one_mul] at h2
    exact (sub_eq_zero.1 h1).trans (sub_eq_zero.1 h2).symm

end

end ColemanRepresentability
```

```lean
#print axioms ColemanRepresentability.coleman_representability
#print axioms ColemanRepresentability.extremePoints_ensemble
```

```
'ColemanRepresentability.coleman_representability' depends on axioms: [propext, Classical.choice, Quot.sound]
'ColemanRepresentability.extremePoints_ensemble' depends on axioms: [propext, Classical.choice, Quot.sound]
```
